import Mathlib

/-!
# Newton's energy correction in the shooting method: the error after one step and the Numerov coefficient's derivative

A bound state of −Bu″+Vu=Eu, with u=0 at both ends, is found by shooting: outward and inward solutions are joined at r_m, and Newton's method is applied to their logarithmic-derivative mismatch. The energy step is G/(dG/dE), where G=Σₙφₙ(r_m)²/(Eₙ−E), with eigenvalues Eₙ and normalised eigenfunctions φₙ.

For the wanted level v, ee=E−E_v is the energy error, ww=φ_v(r_m)², Rr is the sum G without its term n=v, and Rp is the derivative of Rr with respect to E. Thus G=−ww/ee+Rr and dG/dE=ww/ee²+Rp.

On the Numerov grid, hh is the spacing, Bs=B=ħ²/(2μ) with reduced mass μ, Vs is the potential at grid point i, and Es is the trial energy E. With t=hh²(Vs−Es)/(12·Bs) and Yᵢ=(1−t)uᵢ, the recurrence is −Yᵢ₋₁+d·Yᵢ−Yᵢ₊₁=0, with diagonal coefficient d=2+12t/(1−t).
-/

open Real

namespace NewtonSEnergyCorrectionInThe

/-- For positive ee, ww, Rr and Rp, the energy error after one Newton step, ee + (−ww/ee + Rr)/(ww/ee² + Rp), equals ee²(Rr + Rp·ee)/(ww + Rp·ee²). -/
theorem error_after_newton_step_has_squared_error_factor (ee ww Rr Rp : ℝ) (hee : 0 < ee) (hww : 0 < ww) (hRr : 0 < Rr) (hRp : 0 < Rp) :
    ee + ((-ww) / ee + Rr) / (ww / ee ^ 2 + Rp) = ee ^ 2 * (Rr + Rp * ee) / (ww + Rp * ee ^ 2) := by
  field_simp
  ring

/-- For positive Bs, hh, Vs and Es, and t ≠ 1, the derivative of the Numerov diagonal coefficient d = 2 + 12t/(1 − t) with respect to the trial energy Es is −hh²/[Bs(1 − t)²]. -/
theorem energy_derivative_of_numerov_diagonal_coefficient (Bs hh Vs Es : ℝ) (hBs : 0 < Bs) (hhh : 0 < hh) (hVs : 0 < Vs) (hEs : 0 < Es)
    (hne : 1 - hh ^ 2 * (Vs - Es) / (12 * Bs) ≠ 0)
    (hne1 : Bs * (1 - hh ^ 2 * (Vs - Es) / (12 * Bs)) ^ 2 ≠ 0) :
    deriv (fun Es ↦ 2 + 12 * (hh ^ 2 * (Vs - Es) / (12 * Bs)) / (1 - hh ^ 2 * (Vs - Es) / (12 * Bs))) Es = (-hh ^ 2) / (Bs * (1 - hh ^ 2 * (Vs - Es) / (12 * Bs)) ^ 2) := by
  have hder : HasDerivAt (fun Es ↦ 2 + 12 * (hh ^ 2 * (Vs - Es) / (12 * Bs)) / (1 - hh ^ 2 * (Vs - Es) / (12 * Bs))) _ Es :=
    ((((((hasDerivAt_id' _).const_sub Vs).const_mul (hh ^ 2)).div_const (12 * Bs)).const_mul 12).fun_div (((((hasDerivAt_id' _).const_sub Vs).const_mul (hh ^ 2)).div_const (12 * Bs)).const_sub 1) hne).const_add 2
  rw [hder.deriv]
  field_simp
  ring

end NewtonSEnergyCorrectionInThe
